import Mathlib

/-!
# Transverse levels of a particle channelled between crystal planes

A positively charged particle of mass Ms is channelled between crystal planes a distance d apart. Its potential energy, averaged along the planes, is taken as U(x) = Us·(2x/d)² for |x| ≤ d/2, with x measured from the channel centre, so Us is the well depth. Uv is the value of U(x) at a point, Ek the beam energy without rest energy, hb the reduced Planck constant and cs the speed of light. All are positive.

For non-relativistic motion, the semiclassical number of bound transverse levels is N = d·√(2·Ms·Us)/(4·hb): the phase-space area of the limiting orbit, whose transverse energy is Us, divided by 2π·hb. With relativistic energy W = Ms·cs² + Ek, the squared transverse momentum on the limiting orbit is ((W − Uv)² − (W − Us)²)/cs². The theorems are algebraic identities for these expressions.
-/

open Real

namespace TransverseLevelsOfAParticleChannelled

/-- With N = d·√(2·Ms·Us)/(4·hb), the well depth Us equals 8·hb²·N²/(Ms·d²). -/
theorem well_depth_from_semiclassical_level_number (d Us Ms hb : ℝ) (hd : 0 < d) (hUs : 0 < Us) (hMs : 0 < Ms) (hhb : 0 < hb) :
    8 * hb ^ 2 * (d * √(2 * Ms * Us) / (4 * hb)) ^ 2 / (Ms * d ^ 2) = Us := by
  field_simp
  rw [Real.sq_sqrt (by positivity)]
  ring

/-- The relativistic expression for the squared transverse momentum on the limiting orbit equals the non-relativistic value 2·Ms·(Us − Uv) times the factor 1 + (Ek − (Us + Uv)/2)/(Ms·cs²). -/
theorem relativistic_transverse_momentum_sq_factorization (Us Ms Ek cs Uv : ℝ) (hUs : 0 < Us) (hMs : 0 < Ms) (hEk : 0 < Ek) (hcs : 0 < cs)
    (hUv : 0 < Uv) :
    ((Ms * cs ^ 2 + Ek - Uv) ^ 2 - (Ms * cs ^ 2 + Ek - Us) ^ 2) / cs ^ 2 = 2 * Ms * (Us - Uv) * (1 + (Ek - (Us + Uv) / 2) / (Ms * cs ^ 2)) := by
  field_simp
  ring

/-- The magnitude (hb²/(2·Ms))·(2/d)²/Us of the second-derivative coefficient in the transverse Schrödinger equation, written in the coordinate ξ = 2x/d and divided by Us, equals 1/(4·N²), where N = d·√(2·Ms·Us)/(4·hb). -/
theorem reduced_kinetic_coefficient_from_level_number (d Us Ms hb : ℝ) (hd : 0 < d) (hUs : 0 < Us) (hMs : 0 < Ms) (hhb : 0 < hb) :
    hb ^ 2 / (2 * Ms) * (2 / d) ^ 2 / Us = 1 / (4 * (d * √(2 * Ms * Us) / (4 * hb)) ^ 2) := by
  field_simp
  rw [Real.sq_sqrt (by positivity)]
  ring

end TransverseLevelsOfAParticleChannelled
